import Mathlib

/-!
# Polarisation and volume charge in a wurtzite alloy layer

A linearly responding wurtzite alloy layer is clamped in-plane to its substrate, with a traction-free top. Height z runs along +c.

First case, in-plane tension: Sp>0 is the in-plane strain, Sz the axial strain, Ez the axial field, Ps the spontaneous polarisation, ea=e₃₁ and eb=e₃₃ piezoelectric coefficients, ca=C₁₃ and cb=C₃₃ elastic constants, and ks the axial permittivity at fixed strain.

Second, separate case, a compressed model alloy: at composition x, the unstrained lattice constant is (1+k·x) times the substrate's, giving in-plane strain −k·x/(1+k·x). Relative to x=0, the zero-field polarisation is ΔP = p1·x + p2·x(1−x) − g·k·x/(1+k·x). Here p1 and p2 are the linear and bowing coefficients of spontaneous polarisation, g=2(e₃₁−e₃₃C₁₃/C₃₃) is assumed constant, and dPg denotes dΔP/dx. A linear grade x=mm·z/L has thickness L and top composition mm. The fixed polarisation charge density is −dΔP/dz.
-/

open Real

namespace PolarisationAndVolumeChargeInA

/-- For a tensile in-plane strain Sp > 0 and positive Ez, eb, ca and cb, the axial strain Sz = (eb·Ez − 2·ca·Sp)/cb satisfies 2·ca·Sp + cb·Sz = eb·Ez, the condition of zero axial stress. -/
theorem axial_stress_vanishes_under_in_plane_tension (Sp Ez eb ca cb Sz : ℝ) (hSp : 0 < Sp) (hEz : 0 < Ez) (heb : 0 < eb) (hca : 0 < ca)
    (hcb : 0 < cb) (eSz : Sz = (eb * Ez - 2 * ca * Sp) / cb) :
    2 * ca * Sp + cb * Sz = eb * Ez := by
  subst eSz
  field_simp
  ring

/-- For a tensile in-plane strain Sp > 0 and positive Ez, Ps, ea, eb, ca, cb and ks, let Sz take its value at zero axial stress. The displacement Ps + 2·ea·Sp + eb·Sz + ks·Ez then equals the zero-field polarisation Ps + 2(ea − eb·ca/cb)·Sp plus the field term (ks + eb²/cb)·Ez. -/
theorem displacement_at_zero_axial_stress_under_in_plane_tension (Sp Ez Ps ea eb ca cb ks Sz : ℝ) (hSp : 0 < Sp) (hEz : 0 < Ez) (hPs : 0 < Ps)
    (hea : 0 < ea) (heb : 0 < eb) (hca : 0 < ca) (hcb : 0 < cb) (hks : 0 < ks)
    (eSz : Sz = (eb * Ez - 2 * ca * Sp) / cb) :
    Ps + 2 * ea * Sp + eb * Sz + ks * Ez = Ps + 2 * (ea - eb * ca / cb) * Sp + (ks + eb ^ 2 / cb) * Ez := by
  subst eSz
  ring

/-- For positive x, k, p1, p2 and g, the derivative of the model alloy's polarisation ΔP with respect to the composition x is p1 + p2(1 − 2x) − g·k/(1 + k·x)². -/
theorem model_polarisation_derivative_in_composition (x k p1 p2 g dPg : ℝ) (hx : 0 < x) (hk : 0 < k) (hp1 : 0 < p1) (hp2 : 0 < p2)
    (hg : 0 < g) (edPg : dPg = p1 + p2 * (1 - 2 * x) - g * k / (1 + k * x) ^ 2) :
    deriv (fun x ↦ p1 * x + p2 * x * (1 - x) - g * k * x / (1 + k * x)) x = dPg := by
  subst edPg
  have hder : HasDerivAt (fun x ↦ p1 * x + p2 * x * (1 - x) - g * k * x / (1 + k * x)) _ x :=
    (((hasDerivAt_id' _).const_mul p1).fun_add (((hasDerivAt_id' _).const_mul p2).fun_mul ((hasDerivAt_id' _).const_sub 1))).fun_sub (((hasDerivAt_id' _).const_mul (g * k)).fun_div (((hasDerivAt_id' _).const_mul k).const_add 1) (by positivity))
  rw [hder.deriv]
  ring

/-- For the linear grade x = mm·z/L in the model alloy, with positive z, L, mm, k, p1, p2 and g, the charge density −dΔP/dz equals −mm/L times p1 + p2(1 − 2x) − g·k/(1 + k·x)², evaluated at the local composition. -/
theorem polarisation_charge_density_of_linear_grade (z L k mm p1 p2 g : ℝ) (hz : 0 < z) (hL : 0 < L) (hk : 0 < k) (hmm : 0 < mm)
    (hp1 : 0 < p1) (hp2 : 0 < p2) (hg : 0 < g) :
    -deriv (fun z ↦ p1 * (mm * z / L) + p2 * (mm * z / L) * (1 - mm * z / L) - g * k * (mm * z / L) / (1 + k * (mm * z / L))) z = (-(mm / L)) * (p1 + p2 * (1 - 2 * (mm * z / L)) - g * k / (1 + k * (mm * z / L)) ^ 2) := by
  have hder : HasDerivAt (fun z ↦ p1 * (mm * z / L) + p2 * (mm * z / L) * (1 - mm * z / L) - g * k * (mm * z / L) / (1 + k * (mm * z / L))) _ z :=
    (((((hasDerivAt_id' _).const_mul mm).div_const L).const_mul p1).fun_add (((((hasDerivAt_id' _).const_mul mm).div_const L).const_mul p2).fun_mul ((((hasDerivAt_id' _).const_mul mm).div_const L).const_sub 1))).fun_sub (((((hasDerivAt_id' _).const_mul mm).div_const L).const_mul (g * k)).fun_div (((((hasDerivAt_id' _).const_mul mm).div_const L).const_mul k).const_add 1) (by positivity))
  rw [hder.deriv]
  ring

end PolarisationAndVolumeChargeInA
